import Mathlib

/-!
# Energy of a vapour bubble with a neck at a cavity mouth

A vapour bubble in a liquid is pinned at the circular mouth of a cavity in a horizontal, upward-facing surface. It is modelled as a spherical head, counted as a full sphere, on a straight vertical neck whose perimeter equals that of the mouth. Its energy is surface energy plus gravitational energy, and the total vapour volume is held fixed while the neck length varies. The neck has either no cross-section or the circular cross-section π d²/4. For the circular neck, the derivative of the energy with respect to the neck length is taken as given.

D is the diameter of the head, d the diameter of the mouth, l the length of the neck and s the surface tension. w is the buoyancy per unit volume, g(ρ_l − ρ_v), with gravitational acceleration g, liquid density ρ_l and vapour density ρ_v.
-/

open Real

namespace EnergyOfAVapourBubbleWith

/-- For a neck without cross-section, the derivative of the energy with respect to the neck length is the surface tension times the perimeter of the mouth, minus the buoyancy of the head. -/
theorem energy_deriv_neck_length_of_zero_cross_section (D d l s w : ℝ) (hD : 0 < D) (hd : 0 < d) (hl : 0 < l) (hs : 0 < s) (hw : 0 < w) :
    deriv (fun l ↦ s * (π * D ^ 2 + π * d * l) - w * π * D ^ 3 / 6 * (l + D / 2)) l = π * d * s - w * π * D ^ 3 / 6 := by
  have hder : HasDerivAt (fun l ↦ s * (π * D ^ 2 + π * d * l) - w * π * D ^ 3 / 6 * (l + D / 2)) _ l :=
    ((((hasDerivAt_id' _).const_mul (π * d)).const_add (π * D ^ 2)).const_mul s).fun_sub (((hasDerivAt_id' _).add_const (D / 2)).const_mul (w * π * D ^ 3 / 6))
  rw [hder.deriv]
  ring

/-- For a circular neck, the expression for the derivative of the energy with respect to the neck length factorises. One factor is 1 − d/D, and another is the difference between 6sd/w and D²(D + d). -/
theorem circular_neck_energy_deriv_factorization (D d s w : ℝ) (hD : 0 < D) (hd : 0 < d) (hs : 0 < s) (hw : 0 < w) :
    s * (π * d - 4 * (π * d ^ 2 / 4) / D) - w * (π * D ^ 3 / 6 - 2 * (π * d ^ 2 / 4) * D / 3) = (1 - d / D) * π * w / 6 * (6 * s * d / w - D ^ 2 * (D + d)) := by
  field_simp
  ring

/-- The cube of the head diameter plus one third of the mouth diameter equals D²(D + d) plus the two terms Dd²/3 and d³/27. -/
theorem cube_head_diameter_add_third_mouth_diameter (D d : ℝ) (hD : 0 < D) (hd : 0 < d) :
    (D + d / 3) ^ 3 = D ^ 2 * (D + d) + D * d ^ 2 / 3 + d ^ 3 / 27 := by
  ring

end EnergyOfAVapourBubbleWith
